import Mathlib

/-!
# Placement of block copolymer cylinders pinned by misplaced guiding dots

In a model of an infinite row of PS-b-PDMS cylinders joined by harmonic springs, every m-th cylinder is pinned with stiffness gg to a guiding dot. The m springs in series between two dots have stiffness kk, and rr = kk/gg. One pinned cylinder has displacement u0, its dot has placement error e0, and the neighbouring pinned cylinders have displacements up and um.

The energy minimum satisfies (1 + 2rr)uₙ − rr(uₙ₊₁ + uₙ₋₁) = eₙ, with uₙ the displacement and eₙ the error at dot n. The response to a unit error at the origin is taken as Gₙ = λ^|n|/s, where s = √(1 + 4rr) and λ = (s − 1)/(s + 1). For independent, zero-mean errors of equal variance, the standard deviation σᵤ of a pinned cylinder's displacement has logarithmic slope d ln σᵤ/d ln rr = −2rr(1 + rr)/((1 + 2rr)(1 + 4rr)), taken as given here.
-/

open Real

namespace PlacementOfBlockCopolymerCylindersPinned

/-- For positive stiffnesses, the derivative with respect to u0 of a cylinder's pinning energy plus the energy of its springs to both pinned neighbours, divided by gg, equals (1 + 2kk/gg)u0 − (kk/gg)(up + um) − e0. -/
theorem energy_derivative_over_pinning_stiffness (gg kk u0 up um e0 : ℝ) (hgg : 0 < gg) (hkk : 0 < kk) :
    deriv (fun u0 ↦ gg / 2 * (u0 - e0) ^ 2 + kk / 2 * ((up - u0) ^ 2 + (u0 - um) ^ 2)) u0 / gg = (1 + 2 * kk / gg) * u0 - kk / gg * (up + um) - e0 := by
  have hder : HasDerivAt (fun u0 ↦ gg / 2 * (u0 - e0) ^ 2 + kk / 2 * ((up - u0) ^ 2 + (u0 - um) ^ 2)) _ u0 :=
    ((((hasDerivAt_id' _).sub_const e0).fun_pow 2).const_mul (gg / 2)).fun_add (((((hasDerivAt_id' _).const_sub up).fun_pow 2).fun_add (((hasDerivAt_id' _).sub_const um).fun_pow 2)).const_mul (kk / 2))
  rw [hder.deriv]
  field_simp
  ring

/-- For rr > 0 and s ≠ 1, the decay factor λ = (s − 1)/(s + 1) satisfies rr(λ + 1/λ) = 1 + 2rr, the equilibrium condition away from the misplaced dot. -/
theorem decay_factor_satisfies_characteristic_equation (rr : ℝ) (hrr : 0 < rr) (hne : √(1 + 4 * rr) - 1 ≠ 0) :
    rr * ((√(1 + 4 * rr) - 1) / (√(1 + 4 * rr) + 1) + (√(1 + 4 * rr) + 1) / (√(1 + 4 * rr) - 1)) = 1 + 2 * rr := by
  grind

/-- For rr > 0, (1 + 2rr − 2rr·λ)/s = 1. That is, the responses G₀ = 1/s and G₁ = G₋₁ = λ/s satisfy the equilibrium equation at the dot with unit error. -/
theorem response_satisfies_equilibrium_at_misplaced_dot (rr : ℝ) (hrr : 0 < rr) :
    (1 + 2 * rr - 2 * rr * (√(1 + 4 * rr) - 1) / (√(1 + 4 * rr) + 1)) / √(1 + 4 * rr) = 1 := by
  grind

/-- For rr > 0, the expression −2rr(1 + rr)/((1 + 2rr)(1 + 4rr)) for the logarithmic slope of σᵤ equals −1/4 plus the correction (1 − 2rr)/(4(1 + 2rr)(1 + 4rr)). -/
theorem log_slope_expression_eq_neg_quarter_plus_correction (rr : ℝ) (hrr : 0 < rr) :
    (-2) * rr * (1 + rr) / ((1 + 2 * rr) * (1 + 4 * rr)) = (-1) / 4 + (1 - 2 * rr) / (4 * (1 + 2 * rr) * (1 + 4 * rr)) := by
  field_simp
  ring

end PlacementOfBlockCopolymerCylindersPinned
